import Mathlib

/-!
# Conical state of a cubic chiral magnet: derivatives and energy identities

A cubic chiral magnet with unit magnetisation direction m has the energy density w = A(∇m)² + D m·(∇×m) − μ₀M_s H·m, with exchange stiffness A > 0, chiral coupling D ≠ 0, saturation magnetisation M_s and a uniform internal field H along the z axis. In the conical state, m = (sin th cos(q z), sin th sin(q z), cos th), where z is the coordinate along the field, q the wave number and th the angle between m and the field. The x and y components of this m are m1 and m2. The reduced field is hr = H/H_D, with μ₀H_D = D²/(2AM_s). For a general texture, n1, n2, n3 are the components of m and u1, u2, u3 those of ∇×m at one point; kk = D/(2A), and cc is a free real constant.
-/

open Real

namespace ConicalStateOfACubicChiral

/-- In the conical state, the derivative of the y component of the magnetisation direction with respect to z is q times the x component. -/
theorem deriv_cone_y_component_eq_q_mul_x_component (z q th m1 : ℝ) (hz : 0 < z) (hq : 0 < q) (hth : 0 < th)
    (em1 : m1 = sin th * cos (q * z)) :
    deriv (fun z ↦ sin th * sin (q * z)) z = q * m1 := by
  subst em1
  have hder : HasDerivAt (fun z ↦ sin th * sin (q * z)) _ z :=
    ((hasDerivAt_id' _).const_mul q).sin.const_mul (sin th)
  rw [hder.deriv]
  ring

/-- In the conical state, minus the derivative of the x component of the magnetisation direction with respect to z is q times the y component. -/
theorem neg_deriv_cone_x_component_eq_q_mul_y_component (z q th m2 : ℝ) (hz : 0 < z) (hq : 0 < q) (hth : 0 < th)
    (em2 : m2 = sin th * sin (q * z)) :
    -deriv (fun z ↦ sin th * cos (q * z)) z = q * m2 := by
  subst em2
  have hder : HasDerivAt (fun z ↦ sin th * cos (q * z)) _ z :=
    ((hasDerivAt_id' _).const_mul q).cos.const_mul (sin th)
  rw [hder.deriv]
  ring

/-- For a cone with q = kk and cos th = hr, the exchange and chiral part −(1 − hr²) and the field part −2hr² of the energy density, in units of A kk², add up to −(1 + hr²). -/
theorem cone_energy_at_cos_angle_eq_reduced_field (hr : ℝ) (hhr : 0 < hr) :
    (-(1 - hr ^ 2)) - 2 * hr * hr = -(1 + hr ^ 2) := by
  ring

/-- The squared length of ∇×m + kk m equals that of the same vector shifted by −kk cc along the field axis, plus 2 kk cc times its component along that axis, minus kk² cc². -/
theorem curl_square_shifted_along_field (u1 u2 u3 n1 n2 n3 kk cc : ℝ) :
    (u1 + kk * n1) ^ 2 + (u2 + kk * n2) ^ 2 + (u3 + kk * n3) ^ 2 = (u1 + kk * n1) ^ 2 + (u2 + kk * n2) ^ 2 + (u3 + kk * n3 - kk * cc) ^ 2 + 2 * kk * cc * (u3 + kk * n3) - kk ^ 2 * cc ^ 2 := by
  ring

end ConicalStateOfACubicChiral
